import Mathlib

/-!
# Derivatives for the residual gain error of a predistorted cubic amplifier

An amplifier maps the normalized complex input amplitude x to the output y = x + a·x|x|², with a complex coefficient a. A fifth-order predistorter matched to a replaces the amplifier input by x − a·x|x|² + (2a² + |a|²)·x|x|⁴. The gain y/x then differs from 1 by e·|x|⁶ to leading order, where |e|² = 4(xi + eta)·Q and Q = (6·xi − eta)² + 9·xi·eta.

Here xi is the square of the real part of a, and eta is the square of its imaginary part; both are taken as positive. Qs is the value of Q at the given xi and eta. The theorems give partial derivatives used to study how |e|² changes with the two parts of a.
-/

open Real

namespace DerivativesForTheResidualGainError

/-- The derivative of the factor Q with respect to xi, the squared real part of the cubic coefficient, is 3(4(6·xi − eta) + 3·eta) at fixed eta. -/
theorem deriv_error_factor_wrt_sq_real_part (xi eta : ℝ) (hxi : 0 < xi) (heta : 0 < eta) :
    deriv (fun xi ↦ (6 * xi - eta) ^ 2 + 9 * xi * eta) xi = 3 * (4 * (6 * xi - eta) + 3 * eta) := by
  have hder : HasDerivAt (fun xi ↦ (6 * xi - eta) ^ 2 + 9 * xi * eta) _ xi :=
    ((((hasDerivAt_id' _).const_mul 6).sub_const eta).fun_pow 2).fun_add (((hasDerivAt_id' _).const_mul 9).mul_const eta)
  rw [hder.deriv]
  ring

/-- The derivative of |e|², the squared magnitude of the leading gain-error coefficient, with respect to eta, the squared imaginary part of the cubic coefficient, is 4(Qs − (xi + eta)(3·xi − 2·eta)) at fixed xi. -/
theorem deriv_sq_error_coefficient_wrt_sq_imaginary_part (xi eta Qs : ℝ) (hxi : 0 < xi) (heta : 0 < eta)
    (eQs : Qs = (6 * xi - eta) ^ 2 + 9 * xi * eta) :
    deriv (fun eta ↦ 4 * (xi + eta) * ((6 * xi - eta) ^ 2 + 9 * xi * eta)) eta = 4 * (Qs - (xi + eta) * (3 * xi - 2 * eta)) := by
  subst eQs
  have hder : HasDerivAt (fun eta ↦ 4 * (xi + eta) * ((6 * xi - eta) ^ 2 + 9 * xi * eta)) _ eta :=
    (((hasDerivAt_id' _).const_add xi).const_mul 4).fun_mul ((((hasDerivAt_id' _).const_sub (6 * xi)).fun_pow 2).fun_add ((hasDerivAt_id' _).const_mul (9 * xi)))
  rw [hder.deriv]
  ring

end DerivativesForTheResidualGainError
